import Mathlib

/-!
# Coulomb–Coulomb exchange between two electrons at order α³: loop measure and no-pair integrand

Two electrons bound to a fixed point nucleus of charge number Z, with Zα ≪ 1 (α is the fine-structure constant), exchange two instantaneous Coulomb lines. Units are ħ = c = m = 1. For large exchanged momentum the electrons are taken to enter and leave at rest, with free intermediate states, so the exchange acts as a contact potential. Its strength is α² times an integral over k, the magnitude of the exchanged momentum. Each Coulomb line carries 4πα/k², and for an isotropic integrand the measure d³k/(2π)³ becomes 4πk² dk/(2π)³.

En = √(1 + k²) is the energy of a free electron of momentum k, rest energy included. fpp is the integrand over k of the no-pair ladder, in which both intermediate electrons have positive energy. Its form from second-order perturbation theory, fpp = −(En + 1)³/(k⁴En²), is taken as a premise.
-/

open Real

namespace CoulombCoulombExchangeBetweenTwoElectrons

/-- For k > 0, the radial loop measure 4πk²/(2π)³ times the two Coulomb lines (4π/k²)², with their factor α² left out, equals 8/k². -/
theorem radial_measure_times_two_coulomb_lines (k : ℝ) (hk : 0 < k) :
    4 * π * k ^ 2 / (2 * π) ^ 3 * (4 * π / k ^ 2) ^ 2 = 8 / k ^ 2 := by
  field_simp
  ring

/-- For k > 0, the no-pair ladder integrand −(En + 1)³/(k⁴En²) equals −1/k⁴ times the sum of En + 3/En, which is odd in En, and 3 + 1/En², which is even in En. -/
theorem no_pair_integrand_split_into_odd_and_even_energy_powers (k En fpp : ℝ) (hk : 0 < k) (eEn : En = √(1 + k ^ 2))
    (efpp : fpp = (-(En + 1) ^ 3) / (k ^ 4 * En ^ 2)) :
    fpp = (-(En + 3 / En + (3 + 1 / En ^ 2))) / k ^ 4 := by
  subst efpp eEn
  field_simp
  ring

end CoulombCoulombExchangeBetweenTwoElectrons
